import Mathlib

/-!
# Stage sizes and stage count of an inverter chain with self-loading

An inverter chain drives a load F > 1 times its input capacitance. In a time unit common to all stages, each stage has delay h + p, where the effort h is its load capacitance divided by its input capacitance and p is the common parasitic delay.

The symbols a, b, s are the input capacitances of three consecutive stages (s may be the final load). The part of the total delay that depends on b is b/a + s/b. If every output also carries a fixed capacitance t, independent of transistor width, this part becomes b/a + (t + s)/b.

With L = ln F and no fixed capacitance, n stages of equal effort exp(L/n) have total delay n (exp(L/n) + p), where n is treated as a real variable. All variables are positive.
-/

open Real

namespace StageSizesAndStageCountOf

/-- The derivative of the delay terms b/a + s/b with respect to the middle stage's input capacitance b is 1/a − s/b². -/
theorem delay_deriv_wrt_stage_capacitance (a b s : ℝ) (ha : 0 < a) (hb : 0 < b) (hs : 0 < s) :
    deriv (fun b ↦ b / a + s / b) b = 1 / a - s / b ^ 2 := by
  have hder : HasDerivAt (fun b ↦ b / a + s / b) _ b :=
    ((hasDerivAt_id' _).div_const a).fun_add ((hasDerivAt_const _ s).fun_div (hasDerivAt_id' _) (by positivity))
  rw [hder.deriv]
  ring

/-- The derivative of b/a + s/b with respect to b vanishes at b = √(a s), the geometric mean of the two neighbouring capacitances. -/
theorem delay_stationary_at_geometric_mean (a s : ℝ) (ha : 0 < a) (hs : 0 < s) :
    deriv (fun b ↦ b / a + s / b) (√(a * s)) = 0 := by
  have hder : HasDerivAt (fun b ↦ b / a + s / b) _ (√(a * s)) :=
    ((hasDerivAt_id' _).div_const a).fun_add ((hasDerivAt_const _ s).fun_div (hasDerivAt_id' _) (by positivity))
  rw [hder.deriv]
  field_simp
  rw [Real.sq_sqrt (by positivity)]
  ring

/-- The derivative of the equal-effort delay n (exp(L/n) + p) with respect to the number of stages n is p − exp(L/n) (L/n − 1). -/
theorem equal_effort_delay_deriv_wrt_stage_count (p L n : ℝ) (hp : 0 < p) (hL : 0 < L) (hn : 0 < n) :
    deriv (fun n ↦ n * (exp (L / n) + p)) n = p - exp (L / n) * (L / n - 1) := by
  have hder : HasDerivAt (fun n ↦ n * (exp (L / n) + p)) _ n :=
    (hasDerivAt_id' _).fun_mul (((hasDerivAt_const _ L).fun_div (hasDerivAt_id' _) (by positivity)).exp.add_const p)
  rw [hder.deriv]
  field_simp
  ring

/-- When the middle stage drives t + s, the next input capacitance together with a fixed node capacitance, the derivative of the delay terms b/a + (t + s)/b with respect to its input capacitance b is 1/a − (t + s)/b². -/
theorem delay_deriv_wrt_stage_capacitance_with_fixed_node_capacitance (t a b s : ℝ) (ht : 0 < t) (ha : 0 < a) (hb : 0 < b) (hs : 0 < s) :
    deriv (fun b ↦ b / a + (t + s) / b) b = 1 / a - (t + s) / b ^ 2 := by
  have hder : HasDerivAt (fun b ↦ b / a + (t + s) / b) _ b :=
    ((hasDerivAt_id' _).div_const a).fun_add ((hasDerivAt_const _ (t + s)).fun_div (hasDerivAt_id' _) (by positivity))
  rw [hder.deriv]
  ring

end StageSizesAndStageCountOf
